import Mathlib

/-!
# Thickness of a wafer ground on a tilted, bowl-shaped stack

A wafer is bonded with adhesive to a carrier with a plane back. The carrier touches the grinding chuck at one edge and is lifted at the opposite edge, with a wedge-shaped gap beneath it. The exposed wafer face is ground plane and parallel to the chuck, and all layers keep their thicknesses. The combined thickness of carrier and adhesive is a centred bowl, rising with the square of the distance from the centre.

Here q is the gap height at the lifted edge, t the rise of the bowl from centre to rim, and rad the wafer radius. The coordinates x and y are measured from the wafer centre in the plane of the carrier back, with x pointing towards the contact edge. The thickness variation of the ground wafer, its largest minus its smallest thickness, is t·(1 + q/(4t))² for q ≤ 4t.
-/

open Real

namespace ThicknessOfAWaferGroundOn

/-- The position-dependent part of the wafer thickness, a linear tilt term minus the bowl, is a paraboloid with its peak shifted from the centre by q·rad/(4t) towards the contact edge. At the peak this part equals q²/(16t). -/
theorem wafer_thickness_profile_eq_shifted_paraboloid (x y q t rad : ℝ) (hx : 0 < x) (hy : 0 < y) (hq : 0 < q) (ht : 0 < t) (hrad : 0 < rad) :
    q * x / (2 * rad) - t * (x ^ 2 + y ^ 2) / rad ^ 2 = q ^ 2 / (16 * t) - t * ((x - q * rad / (4 * t)) ^ 2 + y ^ 2) / rad ^ 2 := by
  field_simp
  ring

/-- The expression t·(1 + q/(4t))² for the thickness variation is the sum of the bowl rise t, a linear term q/2 and a quadratic term q²/(16t). -/
theorem thickness_variation_expand_in_gap (q t : ℝ) (hq : 0 < q) (ht : 0 < t) :
    t * (1 + q / (4 * t)) ^ 2 = t + q / 2 + q ^ 2 / (16 * t) := by
  field_simp
  ring

/-- The thickness of the wafer at the contact edge minus that at the lifted edge, written with the squared distances of these edges from the peak of the paraboloid, equals the gap q. -/
theorem edge_thickness_difference_eq_gap (q t : ℝ) (hq : 0 < q) (ht : 0 < t) :
    t * ((1 + q / (4 * t)) ^ 2 - (q / (4 * t) - 1) ^ 2) = q := by
  field_simp
  ring

/-- The derivative of the thickness variation t·(1 + q/(4t))² with respect to the gap q is 1/2 at zero gap. -/
theorem deriv_thickness_variation_at_zero_gap (t : ℝ) (ht : 0 < t) :
    deriv (fun q ↦ t * (1 + q / (4 * t)) ^ 2) 0 = 1 / 2 := by
  have hder : HasDerivAt (fun q ↦ t * (1 + q / (4 * t)) ^ 2) _ 0 :=
    ((((hasDerivAt_id' _).div_const (4 * t)).const_add 1).fun_pow 2).const_mul t
  rw [hder.deriv]
  grind

end ThicknessOfAWaferGroundOn
